# Parity selection rules for Raman A and B terms in a finite vibrational model

The resolvent of the excited-state vibrational Hamiltonian $K$ enters here as any matrix $R$ that satisfies $(K-z)R=1$, and not as the output of an inversion routine. With this choice, a singular $K-z$ has no resolvent at all, and every statement about $R$ automatically excludes the case where $z$ is an eigenvalue of $K$. The vibrational states are complex vectors over a finite basis, so $K$, the coordinate $Q$ and the parity $P$ are square matrices.

## Two selection rules and an intensity without a cross term

Let $g$ be the initial and $f$ the final vibrational state, and let $z$ be the complex energy at which the excited state is probed. In the usual resonant denominator, $z$ is the initial energy plus the photon energy plus an imaginary damping. The two amplitudes are

$$
A=\langle f,Rg\rangle,\qquad B=\langle f,(QR+RQ)g\rangle .
$$

The A term belongs to a transition dipole that does not depend on the coordinate. The B term is the first-order correction when the dipole varies linearly with $Q$ and the incoming and scattered light probe the same real component of it.

Assume that $P$ is Hermitian, that $P^2=1$, that $PK=KP$ and $PQP=-Q$, and that the initial state is even, $Pg=g$. Then:

- if $Pf=-f$, the A term vanishes;
- if $Pf=f$, the B term vanishes;
- if $f$ has either parity, then for all complex $a$ and $b$

$$
|aA+bB|^2=|aA|^2+|bB|^2 .
$$

The coefficients $a$ and $b$ stand for the electronic factors: a product of dipoles at the reference geometry, and a product of a dipole with a dipole derivative.

The condition $PK=KP$ says that the excited-state potential is symmetric under reflection of $Q$. A potential with a single minimum displaced along $Q$ breaks it, and the rules do not cover such a mode. A symmetric double well, with minima at opposite values of $Q$, satisfies it.

## Parity blocks in a Raman code

A code that computes resonance Raman amplitudes in a finite, parity-symmetric vibrational model can use these rules to skip amplitudes that must vanish, or to check that they come out at rounding level. In a harmonic-oscillator basis centred at the symmetric geometry, $P$ is diagonal with entries $(-1)^k$ for level $k$, and the truncated coordinate matrix still satisfies $PQP=-Q$, so truncation does not spoil the rules.

Because $R$ commutes with $P$, the linear system $(K-z)x=g$ can be solved within the even block. The part $RQg$ of the B term needs the odd block.

The rules guarantee the separate addition of A and B intensities for a final state of definite parity. If a diagonaliser returns a mixture of degenerate even and odd states, the cross term can reappear.

## From commutation to vanishing amplitudes

**Existence of the resolvent.** In finite dimension, $(K-z)R=1$ implies $R(K-z)=1$. If $Kv=zv$, then $v=R(K-z)v=0$, so $z$ is not an eigenvalue. Conversely, if $Kv=zv$ only for $v=0$, then $K-z$ has no null vector, its determinant is nonzero and it has an inverse.

For Hermitian $K$ and $Kv=zv$, moving $K$ across the overlap gives

$$
z\langle v,v\rangle=\langle v,Kv\rangle=\langle Kv,v\rangle=\bar z\langle v,v\rangle .
$$

If $z$ is not real, then $\langle v,v\rangle=0$ and $v=0$. The resolvent therefore exists whenever the damping is nonzero.

**Parity of the resolvent.** Since $P$ commutes with $K-z$,

$$
PR=R(K-z)PR=RP(K-z)R=RP .
$$

**Orthogonality.** If $Pf=-f$ and $Ph=h$, then

$$
\langle f,h\rangle=\langle f,Ph\rangle=\langle Pf,h\rangle=-\langle f,h\rangle ,
$$

and the overlap is zero.

**A term.** From $PRg=RPg=Rg$, the vector $Rg$ is even. It is orthogonal to every odd $f$.

**B term.** The involution turns the reflection rule into an anticommutation rule:

$$
PQ=PQP\,P=-QP .
$$

Write $S=QR+RQ$. Then

$$
PS=PQR+PRQ=-QPR+RPQ=-QRP-RQP=-SP .
$$

Hence $PSg=-SPg=-Sg$. The vector $Sg$ is odd and orthogonal to every even $f$.

**Intensity.** For each parity of $f$, one of the two amplitudes is zero, and the squared modulus of the sum reduces to the square of the other.

**A nonzero B term.** Take two levels with energies $e_0$ and $e_1$, the first even and the second odd, and let $Q$ exchange them. With $g=(1,0)$ and $f=(0,1)$, the product $QR$ contributes $1/(e_0-z)$ and $RQ$ contributes $1/(e_1-z)$:

$$
B=\frac{1}{e_0-z}+\frac{1}{e_1-z}=\frac{e_0+e_1-2z}{(e_0-z)(e_1-z)} .
$$

For $z$ different from both energies, this is nonzero exactly when $2z\ne e_0+e_1$. At the midpoint of two distinct levels, the two contributions cancel. This point is a real $z$, so the cancellation is exact only without damping.

## The Lean file

```lean
import Mathlib

open Matrix
open scoped ComplexOrder

namespace RamanParity

noncomputable section

variable {n : Type*} [Fintype n] [DecidableEq n]

/-- `R` is the resolvent of the vibrational Hamiltonian `K` at the complex energy `z`:
it inverts `K - z`. -/
def IsResolvent (K : Matrix n n ℂ) (z : ℂ) (R : Matrix n n ℂ) : Prop :=
  (K - z • (1 : Matrix n n ℂ)) * R = 1

/-- The A term `⟨f, R g⟩` of the Raman amplitude from `g` to `f`. -/
def aTerm (f : n → ℂ) (R : Matrix n n ℂ) (g : n → ℂ) : ℂ :=
  star f ⬝ᵥ (R *ᵥ g)

/-- The B term `⟨f, (Q R + R Q) g⟩` of the Raman amplitude from `g` to `f`, of first order
in the vibrational coordinate `Q`. -/
def bTerm (f : n → ℂ) (Q R : Matrix n n ℂ) (g : n → ℂ) : ℂ :=
  star f ⬝ᵥ ((Q * R + R * Q) *ᵥ g)

/-- The resolvent of `K` at `z` exists exactly when `z` is not an eigenvalue of `K`. -/
theorem exists_resolvent_iff (K : Matrix n n ℂ) (z : ℂ) :
    (∃ R, IsResolvent K z R) ↔ ∀ v : n → ℂ, K *ᵥ v = z • v → v = 0 := by
  constructor
  · rintro ⟨R, hR⟩ v hv
    unfold IsResolvent at hR
    have hR' : R * (K - z • (1 : Matrix n n ℂ)) = 1 := mul_eq_one_comm.mp hR
    calc v = (R * (K - z • (1 : Matrix n n ℂ))) *ᵥ v := by rw [hR', one_mulVec]
      _ = R *ᵥ ((K - z • (1 : Matrix n n ℂ)) *ᵥ v) := by rw [mulVec_mulVec]
      _ = 0 := by rw [sub_mulVec, smul_mulVec, one_mulVec, hv, sub_self, mulVec_zero]
  · intro h
    -- a singular `K - z` would have a null vector, that is, an eigenvector of `K`
    have hdet : (K - z • (1 : Matrix n n ℂ)).det ≠ 0 := by
      intro h0
      obtain ⟨v, hv, hKv⟩ := Matrix.exists_mulVec_eq_zero_iff.mpr h0
      rw [sub_mulVec, smul_mulVec, one_mulVec] at hKv
      exact hv (h v (sub_eq_zero.mp hKv))
    exact ⟨_, Matrix.mul_nonsing_inv _ (isUnit_iff_ne_zero.mpr hdet)⟩

omit [DecidableEq n] in
/-- A Hermitian operator can be moved from one side of an overlap to the other. -/
theorem hermitian_move {P : Matrix n n ℂ} (hP : P.IsHermitian) (f h : n → ℂ) :
    star f ⬝ᵥ (P *ᵥ h) = star (P *ᵥ f) ⬝ᵥ h := by
  rw [star_mulVec, hP.eq, dotProduct_mulVec]

/-- For a Hermitian vibrational Hamiltonian the resolvent exists at every complex energy
with nonzero imaginary part. -/
theorem exists_resolvent_of_damping {K : Matrix n n ℂ} (hK : K.IsHermitian) {z : ℂ}
    (hz : z.im ≠ 0) : ∃ R, IsResolvent K z R := by
  rw [exists_resolvent_iff]
  intro v hv
  have h := hermitian_move hK v v
  rw [hv, star_smul, dotProduct_smul, smul_dotProduct, smul_eq_mul, smul_eq_mul] at h
  -- an eigenvalue with a nonzero eigenvector would have to be real
  have hne : z - star z ≠ 0 := by
    intro h0
    have him := congrArg Complex.im h0
    simp at him
    exact hz him
  have hs : (z - star z) * (star v ⬝ᵥ v) = 0 := by linear_combination h
  exact dotProduct_star_self_eq_zero.mp ((mul_eq_zero.mp hs).resolve_left hne)

/-- A symmetry `P` that commutes with the Hamiltonian commutes with its resolvent. -/
theorem parity_comm_resolvent {P K R : Matrix n n ℂ} {z : ℂ} (hPK : P * K = K * P)
    (hR : IsResolvent K z R) : P * R = R * P := by
  unfold IsResolvent at hR
  have hR' : R * (K - z • (1 : Matrix n n ℂ)) = 1 := mul_eq_one_comm.mp hR
  have hc : (K - z • (1 : Matrix n n ℂ)) * P = P * (K - z • (1 : Matrix n n ℂ)) := by
    rw [sub_mul, mul_sub, hPK, Matrix.smul_mul, Matrix.mul_smul, one_mul, mul_one]
  calc P * R = (R * (K - z • (1 : Matrix n n ℂ))) * (P * R) := by rw [hR', one_mul]
    _ = R * ((K - z • (1 : Matrix n n ℂ)) * P) * R := by simp only [mul_assoc]
    _ = R * (P * (K - z • (1 : Matrix n n ℂ))) * R := by rw [hc]
    _ = R * P * ((K - z • (1 : Matrix n n ℂ)) * R) := by simp only [mul_assoc]
    _ = R * P := by rw [hR, mul_one]

omit [DecidableEq n] in
/-- An odd state and an even state of a Hermitian parity are orthogonal. -/
theorem odd_even_orthogonal {P : Matrix n n ℂ} (hP : P.IsHermitian) {f h : n → ℂ}
    (hf : P *ᵥ f = -f) (hh : P *ᵥ h = h) : star f ⬝ᵥ h = 0 := by
  have key := hermitian_move hP f h
  rw [hf, hh, star_neg, neg_dotProduct] at key
  linear_combination (1 / 2) * key

/-- For a Hermitian parity that commutes with the vibrational Hamiltonian, the A term from
an even initial state to an odd final state vanishes. -/
theorem aTerm_eq_zero_of_odd {P K R : Matrix n n ℂ} {z : ℂ} {f g : n → ℂ}
    (hP : P.IsHermitian) (hPK : P * K = K * P) (hR : IsResolvent K z R)
    (hg : P *ᵥ g = g) (hf : P *ᵥ f = -f) : aTerm f R g = 0 := by
  -- the resolvent keeps the initial state even
  have hRg : P *ᵥ (R *ᵥ g) = R *ᵥ g := by
    rw [mulVec_mulVec, parity_comm_resolvent hPK hR, ← mulVec_mulVec, hg]
  exact odd_even_orthogonal hP hf hRg

/-- For a Hermitian involutive parity that commutes with the vibrational Hamiltonian and
reverses the coordinate `Q`, the B term between even states vanishes. -/
theorem bTerm_eq_zero_of_even {P K Q R : Matrix n n ℂ} {z : ℂ} {f g : n → ℂ}
    (hP : P.IsHermitian) (hP2 : P * P = 1) (hPK : P * K = K * P) (hQ : P * Q * P = -Q)
    (hR : IsResolvent K z R) (hg : P *ᵥ g = g) (hf : P *ᵥ f = f) :
    bTerm f Q R g = 0 := by
  have hPR := parity_comm_resolvent hPK hR
  have hPQ : P * Q = -(Q * P) := by
    calc P * Q = P * Q * (P * P) := by rw [hP2, mul_one]
      _ = (P * Q * P) * P := by simp only [mul_assoc]
      _ = -(Q * P) := by rw [hQ, neg_mul]
  -- one factor of `Q` makes the transition operator odd
  have hS : P * (Q * R + R * Q) = -((Q * R + R * Q) * P) := by
    calc P * (Q * R + R * Q) = (P * Q) * R + (P * R) * Q := by noncomm_ring
      _ = -(Q * P) * R + (R * P) * Q := by rw [hPQ, hPR]
      _ = -(Q * (P * R)) + R * (P * Q) := by noncomm_ring
      _ = -(Q * (R * P)) + R * (-(Q * P)) := by rw [hPR, hPQ]
      _ = -((Q * R + R * Q) * P) := by noncomm_ring
  have hSg : P *ᵥ ((Q * R + R * Q) *ᵥ g) = -((Q * R + R * Q) *ᵥ g) := by
    rw [mulVec_mulVec, hS, neg_mulVec, ← mulVec_mulVec, hg]
  -- with respect to `-P` the roles of even and odd are exchanged
  exact odd_even_orthogonal hP.neg (by rw [neg_mulVec, hf])
    (by rw [neg_mulVec, hSg, neg_neg])

/-- For a Hermitian involutive parity that commutes with the vibrational Hamiltonian and reverses
the coordinate `Q`, from an even initial state to a final state of definite parity, the squared
modulus of the amplitude `a A + b B` has no cross term between A and B. -/
theorem intensity_no_interference {P K Q R : Matrix n n ℂ} {z : ℂ} {f g : n → ℂ}
    (hP : P.IsHermitian) (hP2 : P * P = 1) (hPK : P * K = K * P) (hQ : P * Q * P = -Q)
    (hR : IsResolvent K z R) (hg : P *ᵥ g = g) (hf : P *ᵥ f = f ∨ P *ᵥ f = -f) (a b : ℂ) :
    ‖a * aTerm f R g + b * bTerm f Q R g‖ ^ 2
      = ‖a * aTerm f R g‖ ^ 2 + ‖b * bTerm f Q R g‖ ^ 2 := by
  rcases hf with hf | hf
  · simp [bTerm_eq_zero_of_even hP hP2 hPK hQ hR hg hf]
  · simp [aTerm_eq_zero_of_odd hP hPK hR hg hf]

/-- Parity in the two-level model: the first level is even, the second odd. -/
def parity₂ : Matrix (Fin 2) (Fin 2) ℂ := !![1, 0; 0, -1]

/-- The coordinate of the two-level model, which exchanges the levels. -/
def coord₂ : Matrix (Fin 2) (Fin 2) ℂ := !![0, 1; 1, 0]

/-- The Hamiltonian of the two-level model, with energies `e₀` and `e₁`. -/
def ham₂ (e₀ e₁ : ℝ) : Matrix (Fin 2) (Fin 2) ℂ := !![(e₀ : ℂ), 0; 0, (e₁ : ℂ)]

/-- The resolvent of the two-level model, for `z` different from `e₀` and `e₁`. -/
def res₂ (e₀ e₁ : ℝ) (z : ℂ) : Matrix (Fin 2) (Fin 2) ℂ :=
  !![1 / ((e₀ : ℂ) - z), 0; 0, 1 / ((e₁ : ℂ) - z)]

/-- Away from its two energies, the two-level model satisfies all the symmetry and resolvent
relations, with an even initial state and an odd final state. -/
theorem twoLevel_witness (e₀ e₁ : ℝ) (z : ℂ) (h₀ : (e₀ : ℂ) ≠ z) (h₁ : (e₁ : ℂ) ≠ z) :
    parity₂.IsHermitian ∧ parity₂ * parity₂ = 1 ∧ (ham₂ e₀ e₁).IsHermitian ∧
      parity₂ * ham₂ e₀ e₁ = ham₂ e₀ e₁ * parity₂ ∧
      parity₂ * coord₂ * parity₂ = -coord₂ ∧
      IsResolvent (ham₂ e₀ e₁) z (res₂ e₀ e₁ z) ∧
      parity₂ *ᵥ ![1, 0] = ![1, 0] ∧ parity₂ *ᵥ ![0, 1] = -![0, 1] := by
  have d₀ := sub_ne_zero.mpr h₀
  have d₁ := sub_ne_zero.mpr h₁
  refine ⟨?_, ?_, ?_, ?_, ?_, ?_, ?_, ?_⟩
  · ext i j; fin_cases i <;> fin_cases j <;> simp [parity₂]
  · ext i j; fin_cases i <;> fin_cases j <;> simp [parity₂, Matrix.mul_apply]
  · ext i j; fin_cases i <;> fin_cases j <;> simp [ham₂]
  · ext i j; fin_cases i <;> fin_cases j <;> simp [parity₂, ham₂, Matrix.mul_apply]
  · ext i j; fin_cases i <;> fin_cases j <;> simp [parity₂, coord₂, Matrix.mul_apply]
  · unfold IsResolvent
    ext i j; fin_cases i <;> fin_cases j <;> simp [ham₂, res₂, Matrix.mul_apply, d₀, d₁]
  · ext i; fin_cases i <;> simp [parity₂, Matrix.mulVec, dotProduct]
  · ext i; fin_cases i <;> simp [parity₂, Matrix.mulVec, dotProduct]

/-- The B-term formula from the even to the odd level, evaluated with the matrix `res₂`, is the sum
of the two entries `1 / (e₀ - z)` and `1 / (e₁ - z)`. The matrix `res₂` is the resolvent when `z`
differs from both energies. -/
theorem twoLevel_bTerm (e₀ e₁ : ℝ) (z : ℂ) :
    bTerm ![0, 1] coord₂ (res₂ e₀ e₁ z) ![1, 0]
      = 1 / ((e₀ : ℂ) - z) + 1 / ((e₁ : ℂ) - z) := by
  simp [bTerm, coord₂, res₂, Matrix.mulVec, dotProduct, Fin.sum_univ_succ]

/-- For `z` different from both energies, the B term to the odd level is nonzero exactly when
`z` is not the mean of the two energies. -/
theorem twoLevel_bTerm_ne_zero_iff (e₀ e₁ : ℝ) (z : ℂ) (h₀ : (e₀ : ℂ) ≠ z)
    (h₁ : (e₁ : ℂ) ≠ z) :
    bTerm ![0, 1] coord₂ (res₂ e₀ e₁ z) ![1, 0] ≠ 0 ↔ 2 * z ≠ e₀ + e₁ := by
  have d₀ := sub_ne_zero.mpr h₀
  have d₁ := sub_ne_zero.mpr h₁
  rw [twoLevel_bTerm, div_add_div _ _ d₀ d₁]
  refine not_congr ?_
  rw [div_eq_zero_iff, or_iff_left (mul_ne_zero d₀ d₁)]
  constructor
  · intro h
    linear_combination -h
  · intro h
    linear_combination -h

end

end RamanParity
```

```lean
#print axioms RamanParity.exists_resolvent_of_damping
-- 'RamanParity.exists_resolvent_of_damping' depends on axioms: [propext, Classical.choice, Quot.sound]
#print axioms RamanParity.intensity_no_interference
-- 'RamanParity.intensity_no_interference' depends on axioms: [propext, Classical.choice, Quot.sound]
#print axioms RamanParity.twoLevel_bTerm_ne_zero_iff
-- 'RamanParity.twoLevel_bTerm_ne_zero_iff' depends on axioms: [propext, Classical.choice, Quot.sound]
```

## Matrices, vectors and hypotheses

The type `n` labels the vibrational basis functions, and a state is a function `n → ℂ`, that is, a list of coefficients in an orthonormal basis. The overlap $\langle f,h\rangle$ is `star f ⬝ᵥ h`, conjugate-linear in the first entry. No theorem requires $f$ or $g$ to be normalised or to be an eigenstate of some ground-state Hamiltonian.

`IsResolvent K z R` is the equation $(K-z)R=1$, which fixes the sign convention $R=(K-z)^{-1}$. The definitions `aTerm` and `bTerm` are the two amplitudes above, without electronic factors.

`exists_resolvent_iff` says that a resolvent exists exactly when $z$ is not an eigenvalue of $K$, and `exists_resolvent_of_damping` supplies one for Hermitian $K$ and nonreal $z$. This is the only general theorem that uses the Hermiticity of $K$.

The hypotheses of the selection rules differ slightly. `aTerm_eq_zero_of_odd` needs neither $P^2=1$ nor any property of $Q$. `bTerm_eq_zero_of_even` assumes both $P^2=1$ and $PQP=-Q$, but not that $Q$ is Hermitian. Its proof uses $P^2=1$ to obtain the anticommutation rule; the conclusion also holds without it, since $\langle f,Qh\rangle=\langle Pf,QPh\rangle=-\langle f,Qh\rangle$ for even $f$ and $h$, and both $Rg$ and $R^\dagger f$ are even. In `intensity_no_interference`, the definite parity of the final state is the disjunction `P *ᵥ f = f ∨ P *ᵥ f = -f`.

For the two-level model, `twoLevel_witness` confirms that all the symmetry and resolvent relations hold together when $z$ differs from both energies. `twoLevel_bTerm` carries no such condition, because it only evaluates the formula; at $z=e_0$ or $z=e_1$ its matrix `res₂` is not a resolvent.

## Lemmas behind the selection rules

`hermitian_move` transfers a Hermitian matrix from one side of an overlap to the other. It serves both the reality argument for eigenvalues and `odd_even_orthogonal`, where `linear_combination` solves $\langle f,h\rangle=-\langle f,h\rangle$ for zero.

`parity_comm_resolvent` follows the chain $PR=R(K-z)PR=RP$ line by line in its `calc` block. The library lemma `mul_eq_one_comm` first turns the right inverse into a left inverse. The A rule then shows that $Rg$ is even and applies orthogonality.

In the B rule, `hPQ` is the anticommutation of $P$ with $Q$, `hS` is $PS=-SP$, and `hSg` is the oddness of $Sg$. The last step uses the same orthogonality lemma with $-P$ in place of $P$. With respect to $-P$, the state $f$ counts as odd and $Sg$ as even.

The intensity theorem splits on the parity of $f$ and substitutes the zero amplitude. In the two-level part, the matrix relations are checked entry by entry, and `twoLevel_bTerm_ne_zero_iff` puts the two fractions over a common denominator and compares the numerator with zero.

## Reach of the model

The theorems hold for every finite basis and for all matrices that meet the stated relations. Those relations are assumptions about the molecule and its basis: a code has to establish that its own $K$ and $Q$ have the required parity. The theorems concern exact complex matrices and give no bound on rounding errors.

The amplitude contains a single resolvent of one excited-state Hamiltonian. The nonresonant partner term, the sum over several electronic states and the second-order term $QRQ$ are absent. The two orderings $QR$ and $RQ$ enter with equal weight, as they do when the incoming and scattered light probe the same real dipole component. For two different components the weights generally differ. Each ordering reverses parity by itself, so the B rule and the intensity rule hold in that case too, although the Lean theorems do not state it. Frequency prefactors, orientational averaging and thermal populations are also left out, so the intensity statement concerns one initial state, one final state and fixed coefficients $a$ and $b$.

The selection rules say which amplitudes must vanish, not that the remaining ones are nonzero. The two-level model shows that a B term to an odd state can survive, and its cancellation at the midpoint shows that an allowed B term can still be zero.
